import Mathlib

/-!
# Temperature coefficient of resistivity of a thick metal film

A free-electron film of thickness dd has bulk resistivity r0 and mean free path λ; its faces reflect a fraction pp of electrons specularly, the rest diffusely. Without thermal expansion, gg = r0·λ, pp and dd are temperature-independent. Write sv = 3λ(1−pp)/(8·dd), and A for the film-to-bulk ratio of temperature coefficients of resistivity.

A one-amplitude model (a rigidly displaced Fermi sphere obeying momentum balance) gives resistivity r0(1+sv) and A = 1/(1+sv). The full linearised Boltzmann solution, with one relaxation time, gives A ≈ (1−2sv)/(1−sv) for thick films. In it, ψ is the deviation from equilibrium relative to the bulk deviation, u = depth/λ, k = dd/λ, and mu is the velocity's direction cosine to the film normal.

With expansion, t is the temperature offset (r0 and sv taken at t = 0), aa the bulk temperature coefficient and bb the linear expansion coefficient.
-/

open Real

namespace TemperatureCoefficientOfResistivityOfA

/-- With λ = gg/r0 and gg, pp and dd held fixed, the derivative of the one-amplitude film resistivity r0(1 + 3λ(1−pp)/(8·dd)) with respect to the bulk resistivity r0 is 1. -/
theorem model_resistivity_has_unit_slope_in_bulk_resistivity (r0 gg dd pp : ℝ) (hr0 : 0 < r0) (hgg : 0 < gg) (hdd : 0 < dd) (hpp : 0 < pp) :
    deriv (fun r0 ↦ r0 * (1 + 3 * (gg / r0) * (1 - pp) / (8 * dd))) r0 = 1 := by
  have hder : HasDerivAt (fun r0 ↦ r0 * (1 + 3 * (gg / r0) * (1 - pp) / (8 * dd))) _ r0 :=
    (hasDerivAt_id' _).fun_mul ((((((hasDerivAt_const _ gg).fun_div (hasDerivAt_id' _) (by positivity)).const_mul 3).mul_const (1 - pp)).div_const (8 * dd)).const_add 1)
  rw [hder.deriv]
  field_simp
  ring

/-- If the film resistivity is the sum of a bulk term r0(1 + aa·t) and a surface term r0·sv(1 + bb·t), its logarithmic derivative with respect to t at t = 0 is (aa + bb·sv)/(1 + sv). -/
theorem model_temperature_coefficient_with_thermal_expansion (r0 aa bb sv : ℝ) (hr0 : 0 < r0) (haa : 0 < aa) (hbb : 0 < bb) (hsv : 0 < sv)
    (hne : r0 * (1 + aa * 0) + r0 * sv * (1 + bb * 0) ≠ 0) :
    deriv (fun t ↦ r0 * (1 + aa * t) + r0 * sv * (1 + bb * t)) 0 / (r0 * (1 + aa * 0) + r0 * sv * (1 + bb * 0)) = (aa + bb * sv) / (1 + sv) := by
  have hder : HasDerivAt (fun t ↦ r0 * (1 + aa * t) + r0 * sv * (1 + bb * t)) _ 0 :=
    ((((hasDerivAt_id' _).const_mul aa).const_add 1).const_mul r0).fun_add ((((hasDerivAt_id' _).const_mul bb).const_add 1).const_mul (r0 * sv))
  rw [hder.deriv]
  field_simp
  ring

/-- For mu > 0 and a nonzero denominator, the profile ψ(u) = 1 − (1−pp)·exp(−u/mu)/(1 − pp·exp(−k/mu)) satisfies the reduced Boltzmann equation mu·dψ/du + ψ = 1. -/
theorem depth_profile_satisfies_reduced_boltzmann_equation (mu u k pp : ℝ) (hmu : 0 < mu) (hu : 0 < u) (hk : 0 < k) (hpp : 0 < pp)
    (hne : 1 - pp * exp ((-k) / mu) ≠ 0) :
    mu * deriv (fun u ↦ 1 - (1 - pp) * exp ((-u) / mu) / (1 - pp * exp ((-k) / mu))) u + 1 - (1 - pp) * exp ((-u) / mu) / (1 - pp * exp ((-k) / mu)) = 1 := by
  have hder : HasDerivAt (fun u ↦ 1 - (1 - pp) * exp ((-u) / mu) / (1 - pp * exp ((-k) / mu))) _ u :=
    ((((hasDerivAt_id' _).fun_neg.div_const mu).exp.const_mul (1 - pp)).div_const (1 - pp * exp ((-k) / mu))).const_sub 1
  rw [hder.deriv]
  field_simp
  ring

/-- For positive sv ≠ 1, the thick-film expression (1−2sv)/(1−sv) for the ratio A of temperature coefficients equals the one-amplitude value 1/(1+sv) minus 2sv²/(1−sv²). -/
theorem thick_film_ratio_eq_model_ratio_sub_gap (sv : ℝ) (hsv : 0 < sv) (hne : 1 - sv ≠ 0) (hne1 : 1 - sv ^ 2 ≠ 0) :
    (1 - 2 * sv) / (1 - sv) = 1 / (1 + sv) - 2 * sv ^ 2 / (1 - sv ^ 2) := by
  field_simp
  ring

/-- For positive sv ≠ 1, the fractional reduction 1 − A of the temperature coefficient given by the thick-film expression, divided by that given by the one-amplitude model, is (1+sv)/(1−sv). -/
theorem ratio_of_thick_film_to_model_coefficient_reductions (sv : ℝ) (hsv : 0 < sv) (hne : 1 - 1 / (1 + sv) ≠ 0) (hne1 : 1 - sv ≠ 0) :
    (1 - (1 - 2 * sv) / (1 - sv)) / (1 - 1 / (1 + sv)) = (1 + sv) / (1 - sv) := by
  grind

end TemperatureCoefficientOfResistivityOfA
